import Mathlib

/-!
# Coulomb impurity in graphene: radial Dirac operator and screening flow

A charged impurity in undoped graphene attracts massless Dirac electrons with the potential energy −ħvβ/r, where v is the Dirac velocity and β the dimensionless coupling. Both x and y stand for ln(r/r₀), with r the distance from the impurity and r₀ an inner radius.

In the radial Dirac equation at zero energy, j is the angular momentum quantum number of the channel, here taken positive, and k is the wave number in x. The operator d/dx + j acts on the lower spinor component.

For the screening of a strong impurity, β at radius r is α_g times the charge number enclosed within r, with α_g = e²/(4πε₀κħv) and κ the dielectric constant of the surroundings. The induced density is assumed to have the Thomas–Fermi form for the local coupling. bb is the coupling at r₀, and cc is N·α_g, with N the number of spin and valley copies.
-/

open Real

namespace CoulombImpurityInGrapheneRadialDirac

/-- Applying d/dx + j to the lower spinor component j·sin(kx) − k·cos(kx) gives (j² + k²)·sin(kx). -/
theorem radial_dirac_operator_on_lower_component (x k j : ℝ) (hx : 0 < x) (hk : 0 < k) (hj : 0 < j) :
    deriv (fun x ↦ j * sin (k * x) - k * cos (k * x)) x + j * (j * sin (k * x) - k * cos (k * x)) = (j ^ 2 + k ^ 2) * sin (k * x) := by
  have hder : HasDerivAt (fun x ↦ j * sin (k * x) - k * cos (k * x)) _ x :=
    (((hasDerivAt_id' _).const_mul k).sin.const_mul j).fun_sub (((hasDerivAt_id' _).const_mul k).cos.const_mul k)
  rw [hder.deriv]
  ring

/-- The coupling β(y) = bb/(1 + cc·bb·y/2) satisfies the Thomas–Fermi flow equation dβ/dy = −cc·β²/2 outside the inner radius. -/
theorem screened_coupling_satisfies_thomas_fermi_flow (y cc bb : ℝ) (hy : 0 < y) (hcc : 0 < cc) (hbb : 0 < bb) :
    deriv (fun y ↦ bb / (1 + cc * bb * y / 2)) y = (-cc) * (bb / (1 + cc * bb * y / 2)) ^ 2 / 2 := by
  have hder : HasDerivAt (fun y ↦ bb / (1 + cc * bb * y / 2)) _ y :=
    (hasDerivAt_const _ bb).fun_div ((((hasDerivAt_id' _).const_mul (cc * bb)).div_const 2).const_add 1) (by positivity)
  rw [hder.deriv]
  field_simp
  ring

end CoulombImpurityInGrapheneRadialDirac
